import Mathlib

/-!
# Depletion layers and stored charge of a photodiode between two pinned walls

An n-type photodiode slab of width ww lies between two grounded p⁺ walls, each of area ar. We assume uniform, fully ionised donors, abrupt one-sided junctions, the depletion approximation, and a potential depending only on x, the distance from one wall. A neutral core between the depletion layers stores electrons at potential vv + vb (reverse bias plus built-in potential) and vanishes at the pinning voltage vp; us = vp + vb. The elementary charge is qq, the permittivity ee, a general donor density nd, and a depletion layer's thickness dd. With donor density n2s = 8·ee·us/(qq·ww²) the slab empties at vp; for this density, xds is each layer's thickness at bias vv, and ne2s is the number of stored electrons (for vv ≤ vp). The donor density n1s = 2·ee·us/(qq·ww²) results from wrongly counting only one wall's layer.
-/

open Real

namespace DepletionLayersAndStoredChargeOf

/-- The potential qq·nd·(dd·x − x²/2)/ee of a single depletion layer has zero derivative with respect to x at the layer's edge, x = dd. -/
theorem field_vanishes_at_depletion_edge (dd ee qq nd : ℝ) (hdd : 0 < dd) (hee : 0 < ee) (hqq : 0 < qq) (hnd : 0 < nd) :
    deriv (fun x ↦ qq * nd * (dd * x - x ^ 2 / 2) / ee) dd = 0 := by
  have hder : HasDerivAt (fun x ↦ qq * nd * (dd * x - x ^ 2 / 2) / ee) _ dd :=
    ((((hasDerivAt_id' _).const_mul dd).fun_sub (((hasDerivAt_id' _).fun_pow 2).div_const 2)).const_mul (qq * nd)).div_const ee
  rw [hder.deriv]
  ring

/-- The derivative of a layer's charge qq·nd·ar·dd divided by the derivative of its potential drop qq·nd·dd²/(2·ee), both with respect to the thickness dd, is the differential capacitance ee·ar/dd. -/
theorem single_layer_differential_capacitance (dd ee qq nd ar : ℝ) (hdd : 0 < dd) (hee : 0 < ee) (hqq : 0 < qq) (hnd : 0 < nd)
    (har : 0 < ar) (hne : deriv (fun dd ↦ qq * nd * dd ^ 2 / (2 * ee)) dd ≠ 0) :
    deriv (fun dd ↦ qq * nd * ar * dd) dd / deriv (fun dd ↦ qq * nd * dd ^ 2 / (2 * ee)) dd = ee * ar / dd := by
  have hder1 : HasDerivAt (fun dd ↦ qq * nd * ar * dd) _ dd :=
    (hasDerivAt_id' _).const_mul (qq * nd * ar)
  have hder2 : HasDerivAt (fun dd ↦ qq * nd * dd ^ 2 / (2 * ee)) _ dd :=
    (((hasDerivAt_id' _).fun_pow 2).const_mul (qq * nd)).div_const (2 * ee)
  rw [hder1.deriv, hder2.deriv]
  field_simp
  ring

/-- In the mistaken one-wall calculation, with donor density n1s and a single depletion layer spanning the whole width ww, the layer's potential equals us·(2x/ww − x²/ww²). -/
theorem one_wall_empty_well_potential (x ww ee qq vb vp us n1s : ℝ) (hx : 0 < x) (hww : 0 < ww) (hee : 0 < ee) (hqq : 0 < qq)
    (hvb : 0 < vb) (hvp : 0 < vp) (eus : us = vp + vb)
    (en1s : n1s = 2 * ee * us / (qq * ww ^ 2)) :
    qq * n1s * (ww * x - x ^ 2 / 2) / ee = us * (2 * x / ww - x ^ 2 / ww ^ 2) := by
  subst en1s eus
  field_simp

/-- The symmetric potential 4·us·x·(ww − x)/ww² of the empty two-wall well has slope 4·us/ww at the wall x = 0, which is the magnitude of the field there. -/
theorem two_wall_empty_well_potential_slope_at_wall (ww vb vp us : ℝ) (hww : 0 < ww) (hvb : 0 < vb) (hvp : 0 < vp) (eus : us = vp + vb) :
    deriv (fun x ↦ 4 * (vp + vb) * x * (ww - x) / ww ^ 2) 0 = 4 * us / ww := by
  subst eus
  have hder : HasDerivAt (fun x ↦ 4 * (vp + vb) * x * (ww - x) / ww ^ 2) _ 0 :=
    (((hasDerivAt_id' _).const_mul (4 * (vp + vb))).fun_mul ((hasDerivAt_id' _).const_sub ww)).div_const (ww ^ 2)
  rw [hder.deriv]
  field_simp
  ring

/-- Differentiating the two-wall electron count n2s·ar·(ww − 2·xds) with respect to the bias vv, on which xds depends, and multiplying by −qq gives 2·ee·ar/xds, twice the capacitance of one layer. -/
theorem two_wall_capacitance_is_twice_single_layer (ww ee qq vb vp vv ar us n2s xds : ℝ) (hww : 0 < ww) (hee : 0 < ee) (hqq : 0 < qq)
    (hvb : 0 < vb) (hvp : 0 < vp) (hvv : 0 < vv) (har : 0 < ar) (eus : us = vp + vb)
    (en2s : n2s = 8 * ee * us / (qq * ww ^ 2))
    (exds : xds = √(2 * ee * (vv + vb) / (qq * n2s))) :
    (-qq) * deriv (fun vv ↦ 8 * ee * (vp + vb) / (qq * ww ^ 2) * ar * (ww - 2 * √(2 * ee * (vv + vb) / (qq * (8 * ee * (vp + vb) / (qq * ww ^ 2)))))) vv = 2 * ee * ar / xds := by
  subst exds en2s eus
  have hder : HasDerivAt (fun vv ↦ 8 * ee * (vp + vb) / (qq * ww ^ 2) * ar * (ww - 2 * √(2 * ee * (vv + vb) / (qq * (8 * ee * (vp + vb) / (qq * ww ^ 2)))))) _ vv :=
    (((((((hasDerivAt_id' _).add_const vb).const_mul (2 * ee)).div_const (qq * (8 * ee * (vp + vb) / (qq * ww ^ 2)))).sqrt (by positivity)).const_mul 2).const_sub ww).const_mul (8 * ee * (vp + vb) / (qq * ww ^ 2) * ar)
  rw [hder.deriv]
  field_simp

/-- Twice the one-wall electron count for a slab of width ww/2, doped to empty at the same pinning voltage vp, equals the two-wall count ne2s for width ww at the same bias vv. -/
theorem two_wall_count_eq_twice_one_wall_count_at_half_width (ww ee qq vb vp vv ar us n2s xds ne2s : ℝ) (hww : 0 < ww) (hee : 0 < ee) (hqq : 0 < qq)
    (hvb : 0 < vb) (hvp : 0 < vp) (hvv : 0 < vv) (har : 0 < ar) (eus : us = vp + vb)
    (en2s : n2s = 8 * ee * us / (qq * ww ^ 2))
    (exds : xds = √(2 * ee * (vv + vb) / (qq * n2s)))
    (ene2s : ne2s = n2s * ar * (ww - 2 * xds)) :
    2 * (2 * ee * (vp + vb) / (qq * (ww / 2) ^ 2) * ar * (ww / 2 - √(2 * ee * (vv + vb) / (qq * (2 * ee * (vp + vb) / (qq * (ww / 2) ^ 2)))))) = ne2s := by
  subst ene2s exds en2s eus
  ring

end DepletionLayersAndStoredChargeOf
